import Mathlib

/-!
# Fresnel coefficients and reflectance of a transparent coherent film

A monochromatic plane wave from a transparent ambient (medium 0) meets a flat transparent film (medium 1) on a substrate (medium 2). All media are homogeneous, isotropic and non-magnetic, with indices Nⱼ and propagation angles θⱼ; θ₁ is real.

The symbols y0 and y1 are, for ambient and film, Nⱼ cos θⱼ in s polarization or (cos θⱼ)/Nⱼ in p polarization. f01 is the top interface's Fresnel amplitude reflection coefficient r₀₁.

The stack's amplitude reflection coefficient is given by the Airy formula r = (r₀₁ + r₁₂e^(2iβ))/(1 + r₀₁r₁₂e^(2iβ)), where r₁₂ is the film–substrate reflection coefficient and β = 2πN₁d cos θ₁/λ, for thickness d and vacuum wavelength λ. For r₀₁ < 0, put x = −r₀₁, v = |r₁₂| and s = arg r₁₂ + 2β. The reflectance |r|², taken as given, is then R = (x² + v² − 2xv cos s)/(1 + x²v² − 2xv cos s).
-/

open Real

namespace FresnelCoefficientsAndReflectanceOfA

/-- For positive real y0 and y1, the product 4·y0·y1/(y0 + y1)² of the Fresnel transmission coefficients into and out of the film equals 1 − f01², where f01 = (y0 − y1)/(y0 + y1). This is the Stokes relation for the top interface. -/
theorem transmission_product_eq_one_sub_reflection_sq (y0 y1 f01 : ℝ) (hy0 : 0 < y0) (hy1 : 0 < y1) (ef01 : f01 = (y0 - y1) / (y0 + y1)) :
    4 * y0 * y1 / (y0 + y1) ^ 2 = 1 - f01 ^ 2 := by
  subst ef01
  field_simp
  ring

/-- For positive moduli x and v, a positive phase s and a nonzero denominator 1 + x²v² − 2xv cos s, the reflectance expression R satisfies 1 − R = (1 − x²)(1 − v²)/(1 + x²v² − 2xv cos s). -/
theorem one_sub_reflectance_factorizes (x v s : ℝ) (hx : 0 < x) (hv : 0 < v) (hs : 0 < s)
    (hne : 1 + x ^ 2 * v ^ 2 - 2 * x * v * cos s ≠ 0) :
    1 - (x ^ 2 + v ^ 2 - 2 * x * v * cos s) / (1 + x ^ 2 * v ^ 2 - 2 * x * v * cos s) = (1 - x ^ 2) * (1 - v ^ 2) / (1 + x ^ 2 * v ^ 2 - 2 * x * v * cos s) := by
  grind

end FresnelCoefficientsAndReflectanceOfA
